import Mathlib

/-!
# Coverage front of a plasma step in a narrow channel with wall recombination

Oxygen atoms enter an initially empty, semi-infinite slit of height Hh by Knudsen diffusion during the plasma step of HfO₂ deposition and are purged afterwards. An atom striking a wall recombines with probability rr or is consumed by growth with probability bb·(1 − θ), where θ is the fraction of reacted sites. Let x be the distance from the mouth and u be bb times the impacts per site accumulated during the step. The final coverage is θ = 1 − exp(−u), and the time-integrated atom balance reads (4·Hh²/3)·u″ = rr·u + bb·(1 − exp(−u)), with primes denoting d/dx. At the mouth u equals A, which is bb times the dose in impacts per site; far inside, u and u′ vanish. For bb ≪ rr, the one-mode model drops the growth term, giving u = A·exp(−x/L) with decay length L = 2·Hh/√(3·rr).
-/

open Real

namespace CoverageFrontOfAPlasmaStep

/-- For positive x, L and A, the one-mode coverage profile θ(x) = 1 − exp(−A·exp(−x/L)) has the slope dθ/dx = −(A/L)·exp(−x/L)·exp(−A·exp(−x/L)). -/
theorem one_mode_coverage_slope (x L A : ℝ) (hx : 0 < x) (hL : 0 < L) (hA : 0 < A) :
    deriv (fun x ↦ 1 - exp ((-A) * exp ((-x) / L))) x = (-(A / L)) * exp ((-x) / L) * exp ((-A) * exp ((-x) / L)) := by
  have hder : HasDerivAt (fun x ↦ 1 - exp ((-A) * exp ((-x) / L))) _ x :=
    (((hasDerivAt_id' _).fun_neg.div_const L).exp.const_mul (-A)).exp.const_sub 1
  rw [hder.deriv]
  ring

/-- For positive Hh, rr, bb and u, the derivative of 3·(rr·u² + 2·bb·(u + exp(−u) − 1))/(8·Hh²) with respect to u is 3·(rr·u + bb·(1 − exp(−u)))/(4·Hh²), the expression that the atom balance with recombination and growth gives for u″. -/
theorem antiderivative_of_recombination_and_growth_terms (Hh rr bb u : ℝ) (hHh : 0 < Hh) (hrr : 0 < rr) (hbb : 0 < bb) (hu : 0 < u) :
    deriv (fun u ↦ 3 * (rr * u ^ 2 + 2 * bb * (u + exp (-u) - 1)) / (8 * Hh ^ 2)) u = 3 * (rr * u + bb * (1 - exp (-u))) / (4 * Hh ^ 2) := by
  have hder : HasDerivAt (fun u ↦ 3 * (rr * u ^ 2 + 2 * bb * (u + exp (-u) - 1)) / (8 * Hh ^ 2)) _ u :=
    (((((hasDerivAt_id' _).fun_pow 2).const_mul rr).fun_add ((((hasDerivAt_id' _).fun_add (hasDerivAt_id' _).fun_neg.exp).sub_const 1).const_mul (2 * bb))).const_mul 3).div_const (8 * Hh ^ 2)
  rw [hder.deriv]
  ring

end CoverageFrontOfAPlasmaStep
